import Mathlib

/-!
# Utilisation and film uniformity in a depleting channel reactor

A precursor gas flows steadily through a flat channel of height hh at mean velocity u. One wall consumes it with first-order surface rate constant kk and grows a film; x is the distance from the inlet. Temperature and pressure are uniform, the precursor density is uniform over the height, and diffusion along the channel is neglected. The volume flow is constant, except where germane in hydrogen expands it by GeH₄ → Ge + 2 H₂; ys is the inlet mole fraction of germane.

The utilisation ee is the fraction of entering precursor that becomes film. Non-uniformity is the difference of largest and smallest film thickness divided by their sum; nn is its tolerated value, and aa is the square root of that value for flow reversed halfway through the deposition time. The Damköhler number is kk·(wall length)/(u·hh), with u taken at the inlet.
-/

open Real

namespace UtilisationAndFilmUniformityInA

/-- The relative precursor density exp(−kk·x/(u·hh)) satisfies the balance between the change of the precursor flow along the channel and the consumption at the wall. -/
theorem exponential_density_satisfies_precursor_balance (x kk u hh : ℝ) (hx : 0 < x) (hkk : 0 < kk) (hu : 0 < u) (hhh : 0 < hh) :
    u * hh * deriv (fun x ↦ exp ((-kk) * x / (u * hh))) x = (-kk) * exp ((-kk) * x / (u * hh)) := by
  have hder : HasDerivAt (fun x ↦ exp ((-kk) * x / (u * hh))) _ x :=
    (((hasDerivAt_id' _).const_mul (-kk)).div_const (u * hh)).exp
  rw [hder.deriv]
  field_simp

/-- For constant volume flow, the derivative of the non-uniformity ee/(2 − ee) with respect to the utilisation ee is 2/(2 − ee)². -/
theorem deriv_nonuniformity_wrt_utilisation (ee : ℝ) (hee : 0 < ee) (hne : 2 - ee ≠ 0) (hne1 : (2 - ee) ^ 2 ≠ 0) :
    deriv (fun ee ↦ ee / (2 - ee)) ee = 2 / (2 - ee) ^ 2 := by
  have hder : HasDerivAt (fun ee ↦ ee / (2 - ee)) _ ee :=
    (hasDerivAt_id' _).fun_div ((hasDerivAt_id' _).const_sub 2) hne
  rw [hder.deriv]
  ring

/-- The non-uniformity ee/(2 − ee) minus half the utilisation equals ee²/(2(2 − ee)). -/
theorem nonuniformity_sub_half_utilisation (ee : ℝ) (hee : 0 < ee) (hne : 2 - ee ≠ 0) (hne1 : 2 * (2 - ee) ≠ 0) :
    ee / (2 - ee) - ee / 2 = ee ^ 2 / (2 * (2 - ee)) := by
  field_simp
  ring

/-- The utilisation minus the non-uniformity ee/(2 − ee) equals ee(1 − ee)/(2 − ee). -/
theorem utilisation_sub_nonuniformity (ee : ℝ) (hee : 0 < ee) (hne : 2 - ee ≠ 0) :
    ee - ee / (2 - ee) = ee * (1 - ee) / (2 - ee) := by
  field_simp
  ring

/-- Halving the tolerated non-uniformity nn multiplies the number of precursor molecules fed per film atom by (2 + nn)/(1 + nn). -/
theorem precursor_cost_ratio_of_halved_tolerance (nn : ℝ) (hnn : 0 < nn) :
    (1 + nn / 2) / nn / ((1 + nn) / (2 * nn)) = (2 + nn) / (1 + nn) := by
  field_simp

/-- With gas expansion, the Damköhler number −(1 + ys)·ln(1 − ee) − ys·ee has the derivative (1 + ys·ee)/(1 − ee) with respect to the utilisation ee. -/
theorem deriv_damkohler_wrt_utilisation_with_expansion (ee ys : ℝ) (hee : 0 < ee) (hys : 0 < ys) (hne : 1 - ee ≠ 0) :
    deriv (fun ee ↦ (-(1 + ys)) * log (1 - ee) - ys * ee) ee = (1 + ys * ee) / (1 - ee) := by
  have hder : HasDerivAt (fun ee ↦ (-(1 + ys)) * log (1 - ee) - ys * ee) _ ee :=
    ((((hasDerivAt_id' _).const_sub 1).log hne).const_mul (-(1 + ys))).fun_sub ((hasDerivAt_id' _).const_mul ys)
  rw [hder.deriv]
  field_simp
  ring

/-- If the ratio of outlet to inlet film thickness is (1 − ee)/(1 + ys·ee), the non-uniformity is (1 + ys)·ee/(2 − (1 − ys)·ee). -/
theorem nonuniformity_with_expansion (ee ys : ℝ) (hee : 0 < ee) (hys : 0 < ys) (hne : 1 + (1 - ee) / (1 + ys * ee) ≠ 0)
    (hne1 : 2 - (1 - ys) * ee ≠ 0) :
    (1 - (1 - ee) / (1 + ys * ee)) / (1 + (1 - ee) / (1 + ys * ee)) = (1 + ys) * ee / (2 - (1 - ys) * ee) := by
  field_simp
  ring

/-- At equal utilisation, the relative change of the non-uniformity due to gas expansion, compared with constant volume flow, is 2·ys·(1 − ee)/(2 − (1 − ys)·ee). -/
theorem relative_nonuniformity_change_from_expansion (ee ys : ℝ) (hee : 0 < ee) (hys : 0 < ys) (hne : ee / (2 - ee) ≠ 0)
    (hne1 : 2 - (1 - ys) * ee ≠ 0) (hne2 : 2 - ee ≠ 0) :
    (1 + ys) * ee / (2 - (1 - ys) * ee) / (ee / (2 - ee)) - 1 = 2 * ys * (1 - ee) / (2 - (1 - ys) * ee) := by
  grind

/-- For reversed flow at the tolerated non-uniformity aa², an unused precursor fraction of ((1 − aa)/(1 + aa))² corresponds to the utilisation 4·aa/(1 + aa)². -/
theorem reversed_flow_utilisation_at_tolerance (aa : ℝ) (haa : 0 < aa) :
    1 - ((1 - aa) / (1 + aa)) ^ 2 = 4 * aa / (1 + aa) ^ 2 := by
  field_simp
  ring

end UtilisationAndFilmUniformityInA
